import Mathlib

/-!
# Vibrational heating and flux below the dissociation threshold after a temperature jump

A cold, dilute diatomic gas is in a bath suddenly heated to temperature T. The vibration is a classical harmonic ladder with memoryless single-level steps, rates linear in level number, and detailed balance. Time is measured in vibrational relaxation times τ: tv = t/τ. Without dissociation, the vibrational temperature divided by T is θ = 1 − exp(−tv), and uu = 1/θ − 1.

Molecules dissociate irreversibly on reaching the threshold energy D, and bs = D/(k_B T). For vibrational energy E, y = (D − E)/(k_B T) is the reduced distance below threshold. For large bs and y of order 1, the upward flux per time τ is approximately bs·(dP/dy − P), where P is the population density in reduced energy and vanishes at y = 0. The theorems check two calculus steps in deriving the incubation time of dissociation.
-/

open Real

namespace VibrationalHeatingAndFluxBelowThe

/-- For tv > 0, the excess of the inverse reduced vibrational temperature over 1, uu = 1/(exp(tv) − 1), has derivative −uu·(1 + uu) with respect to the reduced time tv. -/
theorem inverse_vibrational_temperature_excess_rate_equation (tv uu : ℝ) (htv : 0 < tv) (hne : exp tv - 1 ≠ 0) (euu : uu = 1 / (exp tv - 1)) :
    deriv (fun tv ↦ 1 / (exp tv - 1)) tv = (-uu) * (1 + uu) := by
  subst euu
  have hder : HasDerivAt (fun tv ↦ 1 / (exp tv - 1)) _ tv :=
    (hasDerivAt_const _ 1).fun_div ((hasDerivAt_id' _).exp.sub_const 1) hne
  rw [hder.deriv]
  field_simp
  ring

/-- For bs > 0, the density profile P = (exp(y) − 1)/bs gives the same flux, bs·(dP/dy − P) = 1, at every distance y > 0 below the threshold. -/
theorem boundary_layer_profile_carries_unit_flux (y bs : ℝ) (hy : 0 < y) (hbs : 0 < bs) :
    bs * (deriv (fun y ↦ (exp y - 1) / bs) y - (exp y - 1) / bs) = 1 := by
  have hder : HasDerivAt (fun y ↦ (exp y - 1) / bs) _ y :=
    ((hasDerivAt_id' _).exp.sub_const 1).div_const bs
  rw [hder.deriv]
  field_simp
  ring

end VibrationalHeatingAndFluxBelowThe
